import Mathlib

/-!
# Algebra of Gardner's sampling limit for a charge-pump phase-locked loop

A phase-locked loop compares a reference of period Ts (angular frequency ω_r = 2π/Ts) with an oscillator divided by Ns. The oscillator's angular frequency is linear, with slope Ks, in the voltage across a resistance Rs and capacitance Cs in series; taus = Rs·Cs. Once per period, a pump of current Ips is assumed to deliver a charge impulse Qs = Ips·Ts·ph/(2π), where ph is the reference phase minus the divided phase just beforehand. No cycle slips.

The squared natural angular frequency is wsq = Ips·Ks/(2π·Ns·Cs). With a = wsq·Ts² and b = wsq·taus·Ts, the linear map advancing the phase and frequency errors by one period has characteristic polynomial p(z) = z² − (2 − a − b)z + 1 − b. The variable w is defined by z = (1 + w)/(1 − w). Gardner's stability limit is a + 2b < 4. All variables in the theorems are real and positive.
-/

open Real

namespace AlgebraOfGardnerSSamplingLimit

/-- The charge Qs stored on the capacitor raises the divided angular frequency by Ks·Qs/(Ns·Cs). This step multiplied by the period Ts equals a·ph, where a = wsq·Ts². -/
theorem period_times_capacitor_frequency_step_eq_a_mul_phase_error (Ks Ns Cs Ips Ts ph Qs wsq : ℝ) (hKs : 0 < Ks) (hNs : 0 < Ns) (hCs : 0 < Cs)
    (hIps : 0 < Ips) (hTs : 0 < Ts) (hph : 0 < ph) (eQs : Qs = Ips * Ts * ph / (2 * π))
    (ewsq : wsq = Ips * Ks / (2 * π * Ns * Cs)) :
    Ks * Ts * Qs / (Ns * Cs) = wsq * Ts ^ 2 * ph := by
  subst ewsq eQs
  ring

/-- For positive w ≠ 1, substituting z = (1 + w)/(1 − w) into the characteristic polynomial and multiplying by (1 − w)² gives (4 − a − 2b)w² + 2bw + a. -/
theorem characteristic_polynomial_under_bilinear_substitution (a b w : ℝ) (ha : 0 < a) (hb : 0 < b) (hw : 0 < w) (hne : 1 - w ≠ 0) :
    (1 - w) ^ 2 * (((1 + w) / (1 - w)) ^ 2 - (2 - a - b) * ((1 + w) / (1 - w)) + 1 - b) = (4 - a - 2 * b) * w ^ 2 + 2 * b * w + a := by
  field_simp
  ring

/-- The expression 4/(Ts² + 2·taus·Ts), which is the value of wsq at a + 2b = 4, equals Gardner's form ω_r²/(π(ω_r·taus + π)) with ω_r = 2π/Ts. -/
theorem threshold_expression_eq_gardner_form (Ts taus : ℝ) (hTs : 0 < Ts) (htaus : 0 < taus) :
    4 / (Ts ^ 2 + 2 * taus * Ts) = (2 * π / Ts) ^ 2 / (π * (2 * π * taus / Ts + π)) := by
  field_simp
  ring

/-- At the threshold a = 4 − 2b, the characteristic polynomial equals (z + 1)(z − (b − 1)), stated here for positive z. -/
theorem characteristic_polynomial_factors_at_threshold (b z : ℝ) (hb : 0 < b) (hz : 0 < z) :
    z ^ 2 - (2 - (4 - 2 * b) - b) * z + 1 - b = (z + 1) * (z - (b - 1)) := by
  ring

/-- The rise Ks·Ips·Rs/Ns in the divided angular frequency caused by a current Ips through the resistor equals b·ω_r, where b = wsq·Rs·Cs·Ts and ω_r = 2π/Ts. -/
theorem resistor_frequency_shift_eq_b_mul_reference_angular_frequency (Ks Ns Rs Cs Ips Ts wsq : ℝ) (hKs : 0 < Ks) (hNs : 0 < Ns) (hRs : 0 < Rs) (hCs : 0 < Cs)
    (hIps : 0 < Ips) (hTs : 0 < Ts) (ewsq : wsq = Ips * Ks / (2 * π * Ns * Cs)) :
    Ks * Ips * Rs / Ns = wsq * Rs * Cs * Ts * 2 * π / Ts := by
  subst ewsq
  field_simp

end AlgebraOfGardnerSSamplingLimit
